import Mathlib

/-!
# One-loop flow of the Cooper channel: density of states and the repulsive coupling

Spin-1/2 fermions in three dimensions have mass ms, Fermi wave number kF and Fermi energy E_F = hb²·kF²/(2·ms), where hb is ħ. N₀ is the density of states per spin and volume at the Fermi surface. In a particle–hole loop, q is the magnitude of the wave-vector difference between the two lines, whose energies ξ, ξ′ are measured from E_F.

The energy cutoff is lowered from Λ₀ ≪ E_F to Λ, with t = ln(Λ₀/Λ); t2 is a further interval of this logarithm. The dimensionless coupling is λ = N₀V_l, where V_l is the coefficient of (2l+1)P_l in the Legendre expansion of the pair-scattering amplitude. For a weak, frequency-independent interaction at zero temperature, the one-loop flow dλ/dt = −λ² is taken as given. Its starting value at Λ₀ is v, and v > 0 means repulsion. All variables in the theorems are positive.
-/

open Real

namespace OneLoopFlowOfTheCooper

/-- The Fermi-sphere area 4π·kF², divided by (2π)³ and by the slope dE_F/dkF of the parabolic dispersion, equals N₀ = ms·kF/(2π²·hb²). -/
theorem density_of_states_per_spin_at_fermi_surface (kF ms hb : ℝ) (hkF : 0 < kF) (hms : 0 < ms) (hhb : 0 < hb)
    (hne : deriv (fun kF ↦ hb ^ 2 * kF ^ 2 / (2 * ms)) kF ≠ 0) :
    4 * π * kF ^ 2 / (2 * π) ^ 3 / deriv (fun kF ↦ hb ^ 2 * kF ^ 2 / (2 * ms)) kF = ms * kF / (2 * π ^ 2 * hb ^ 2) := by
  have hder : HasDerivAt (fun kF ↦ hb ^ 2 * kF ^ 2 / (2 * ms)) _ kF :=
    (((hasDerivAt_id' _).fun_pow 2).const_mul (hb ^ 2)).div_const (2 * ms)
  rw [hder.deriv]
  field_simp
  ring

/-- The prefactor ms²/(4π²·hb⁴·q) of dξ dξ′ in the particle–hole integration measure equals N₀·kF/(4·E_F·q). -/
theorem particle_hole_prefactor_in_terms_of_density_of_states (q kF ms hb : ℝ) (hq : 0 < q) (hkF : 0 < kF) (hms : 0 < ms) (hhb : 0 < hb) :
    ms ^ 2 / (4 * π ^ 2 * hb ^ 4 * q) = ms * kF / (2 * π ^ 2 * hb ^ 2) * kF / (4 * (hb ^ 2 * kF ^ 2 / (2 * ms)) * q) := by
  field_simp

/-- For a repulsive starting value v, the running coupling λ(t) = v/(1 + v·t) satisfies dλ/dt = −λ² at every t > 0. -/
theorem repulsive_coupling_satisfies_one_loop_flow (t v : ℝ) (ht : 0 < t) (hv : 0 < v) :
    deriv (fun t ↦ v / (1 + v * t)) t = -(v / (1 + v * t)) ^ 2 := by
  have hder : HasDerivAt (fun t ↦ v / (1 + v * t)) _ t :=
    (hasDerivAt_const _ v).fun_div (((hasDerivAt_id' _).const_mul v).const_add 1) (by positivity)
  rw [hder.deriv]
  field_simp
  ring

/-- Running a repulsive coupling v over an interval t, then restarting from the value reached and running over t2, gives the same coupling as a single run over t + t2. -/
theorem repulsive_flow_in_two_stages_equals_single_flow (t t2 v : ℝ) (ht : 0 < t) (ht2 : 0 < t2) (hv : 0 < v) :
    v / (1 + v * t) / (1 + v / (1 + v * t) * t2) = v / (1 + v * (t + t2)) := by
  field_simp
  ring

end OneLoopFlowOfTheCooper
